import Mathlib

/-!
# Roughening of a strained layer under an adsorbate

A coherent, elastically isotropic strained layer carries a shallow ripple a·cos(qx) (amplitude a, wave number q, position x) that evolves by surface diffusion. Ym is Young's modulus, nu Poisson's ratio, t and sg the flat layer's biaxial strain and stress. The ripple's growth rate is taken as Ms·q³(Bs − gs·q), with Bs = 2(1−nu²)sg²/Ym, surface free energy gs and Ms = DNΩ²/kT (diffusivity D, adsorption site density N, atomic volume Ω, thermal energy kT). Two species adsorb in equilibrium on independent sites; m1 and m2 are their values of (chemical potential − free energy on a site)/kT. At total coverage θ, with u = −ln(1−θ), blocking is assumed to multiply Ms by (1−θ)^nn, and gs = g₀(1−bb·u), where g₀ is the bare value and bb = NkT/g₀. The ratio of the fastest growth rates, covered to bare, is R = exp(−nn·u)/(1−bb·u)³.
-/

open Real

namespace RougheningOfAStrainedLayerUnder

/-- For a layer in tension with the surface stresses σxx = sg − 2·sg·q·a·cos(qx) and σyy = sg − 2·nu·sg·q·a·cos(qx), the elastic energy density has the derivative −Bs·q·cos(qx) with respect to the amplitude at a = 0. -/
theorem surface_elastic_energy_first_order_in_amplitude (x q sg Ym nu : ℝ) (hx : 0 < x) (hq : 0 < q) (hsg : 0 < sg) (hYm : 0 < Ym) (hnu : 0 < nu) :
    deriv (fun a ↦ ((sg - 2 * sg * q * a * cos (q * x)) ^ 2 + (sg - 2 * nu * sg * q * a * cos (q * x)) ^ 2 - 2 * nu * (sg - 2 * sg * q * a * cos (q * x)) * (sg - 2 * nu * sg * q * a * cos (q * x))) / (2 * Ym)) 0 = (-(2 * (1 - nu ^ 2) * sg ^ 2 / Ym)) * q * cos (q * x) := by
  have hder : HasDerivAt (fun a ↦ ((sg - 2 * sg * q * a * cos (q * x)) ^ 2 + (sg - 2 * nu * sg * q * a * cos (q * x)) ^ 2 - 2 * nu * (sg - 2 * sg * q * a * cos (q * x)) * (sg - 2 * nu * sg * q * a * cos (q * x))) / (2 * Ym)) _ 0 :=
    (((((((hasDerivAt_id' _).const_mul (2 * sg * q)).mul_const (cos (q * x))).const_sub sg).fun_pow 2).fun_add (((((hasDerivAt_id' _).const_mul (2 * nu * sg * q)).mul_const (cos (q * x))).const_sub sg).fun_pow 2)).fun_sub ((((((hasDerivAt_id' _).const_mul (2 * sg * q)).mul_const (cos (q * x))).const_sub sg).const_mul (2 * nu)).fun_mul ((((hasDerivAt_id' _).const_mul (2 * nu * sg * q)).mul_const (cos (q * x))).const_sub sg))).div_const (2 * Ym)
  rw [hder.deriv]
  ring

/-- With the biaxial stress sg = Ym·t/(1−nu), the coefficient Bs = 2(1−nu²)sg²/Ym equals 2·Ym·t²(1+nu)/(1−nu). -/
theorem elastic_coefficient_in_terms_of_strain (Ym t nu : ℝ) (hYm : 0 < Ym) (ht : 0 < t) (hnu : 0 < nu) (hne : 1 - nu ≠ 0) :
    2 * (1 - nu ^ 2) * (Ym * t / (1 - nu)) ^ 2 / Ym = 2 * Ym * t ^ 2 * (1 + nu) / (1 - nu) := by
  field_simp
  ring

/-- The derivative of the growth rate with respect to the wave number is Ms·q²(3Bs − 4gs·q). -/
theorem growth_rate_derivative_in_wave_number (q gs Bs Ms : ℝ) (hq : 0 < q) (hgs : 0 < gs) (hBs : 0 < Bs) (hMs : 0 < Ms) :
    deriv (fun q ↦ Ms * q ^ 3 * (Bs - gs * q)) q = Ms * q ^ 2 * (3 * Bs - 4 * gs * q) := by
  have hder : HasDerivAt (fun q ↦ Ms * q ^ 3 * (Bs - gs * q)) _ q :=
    (((hasDerivAt_id' _).fun_pow 3).const_mul Ms).fun_mul (((hasDerivAt_id' _).const_mul gs).const_sub Bs)
  rw [hder.deriv]
  ring

/-- At the stationary wave number q = 3Bs/(4gs), the growth rate equals 27·Ms·Bs⁴/(256·gs³). -/
theorem growth_rate_at_stationary_wave_number (gs Bs Ms : ℝ) (hgs : 0 < gs) (hBs : 0 < Bs) (hMs : 0 < Ms) :
    Ms * (3 * Bs / (4 * gs)) ^ 3 * (Bs - gs * (3 * Bs / (4 * gs))) = 27 * Ms * Bs ^ 4 / (256 * gs ^ 3) := by
  field_simp
  ring

/-- At q = 3Bs/(4gs), the growth rate times the cube of the wavelength 2π/q equals 2π³·Ms·Bs, which does not depend on the surface free energy. -/
theorem rate_times_wavelength_cubed_independent_of_surface_energy (gs Bs Ms : ℝ) (hgs : 0 < gs) (hBs : 0 < Bs) (hMs : 0 < Ms) :
    Ms * (3 * Bs / (4 * gs)) ^ 3 * (Bs - gs * (3 * Bs / (4 * gs))) * (2 * π / (3 * Bs / (4 * gs))) ^ 3 = 2 * π ^ 3 * Ms * Bs := by
  field_simp
  ring

/-- The grand potential of one site in units of kT is −ln(1 + exp(m1) + exp(m2)). Its derivative with respect to m1 is minus the fraction of sites occupied by the first species, exp(m1)/(1 + exp(m1) + exp(m2)). -/
theorem gibbs_adsorption_equation_for_one_site (m1 m2 : ℝ) :
    deriv (fun m1 ↦ -log (1 + exp m1 + exp m2)) m1 = (-exp m1) / (1 + exp m1 + exp m2) := by
  have hder : HasDerivAt (fun m1 ↦ -log (1 + exp m1 + exp m2)) _ m1 :=
    ((((hasDerivAt_id' _).exp.const_add 1).add_const (exp m2)).log (by positivity)).fun_neg
  rw [hder.deriv]
  ring

/-- The derivative of ln R = −nn·u − 3·ln(1−bb·u) with respect to the coverage variable u is −nn + 3bb/(1−bb·u). -/
theorem log_rate_ratio_derivative_in_coverage_variable (nn bb u : ℝ) (hnn : 0 < nn) (hbb : 0 < bb) (hu : 0 < u) (hne : 1 - bb * u ≠ 0) :
    deriv (fun u ↦ (-nn) * u - 3 * log (1 - bb * u)) u = (-nn) + 3 * bb / (1 - bb * u) := by
  have hder : HasDerivAt (fun u ↦ (-nn) * u - 3 * log (1 - bb * u)) _ u :=
    ((hasDerivAt_id' _).const_mul (-nn)).fun_sub (((((hasDerivAt_id' _).const_mul bb).const_sub 1).log hne).const_mul 3)
  rw [hder.deriv]
  ring

/-- At the stationary point u = 1/bb − 3/nn, the expression for the rate ratio R equals (nn/(3bb))³·exp(3 − nn/bb). -/
theorem rate_ratio_at_stationary_point (nn bb : ℝ) (hnn : 0 < nn) (hbb : 0 < bb) (hne : (1 - bb * (1 / bb - 3 / nn)) ^ 3 ≠ 0) :
    exp ((-nn) * (1 / bb - 3 / nn)) * (1 / (1 - bb * (1 / bb - 3 / nn)) ^ 3) = (nn / (3 * bb)) ^ 3 * exp (3 - nn / bb) := by
  field_simp
  ring

end RougheningOfAStrainedLayerUnder
